import Mathlib

/-!
# Hartree-Fock-like error from averaging one electron over a degenerate shell

One spin-up electron outside a closed core occupies a shell of angular momentum l, whose 2l+1 orbitals share a fixed radial function. Spherical averaging gives each orbital the occupation f = 1/(2l+1). In a Hartree-Fock-like functional this shifts the energy by Δ = (f²/2)·2l(2l+1)·(U−J). Here U−J is the mean Coulomb minus exchange integral over the 2l(2l+1) ordered pairs of different orbitals.

For real p orbitals with occupations n_x, n_y, n_z summing to 1, Δ/(U−J) = n_x n_y + n_x n_z + n_y n_z = (1 − n_x² − n_y² − n_z²)/2. The parameter t sets n_x = n_y = t/3 and n_z = 1 − 2t/3, running from pure p_z (t = 0) to the spherical average (t = 1). These expressions for Δ are premises; the theorems simplify the factors multiplying U−J.
-/

open Real

namespace HartreeFockLikeErrorFromAveraging

/-- For l > 0, half the squared occupation 1/(2l+1), times the number 2l(2l+1) of ordered pairs of different orbitals, equals l/(2l+1). -/
theorem spherical_average_error_factor (l : ℝ) (hl : 0 < l) :
    (1 / (2 * l + 1)) ^ 2 / 2 * (2 * l * (2 * l + 1)) = l / (2 * l + 1) := by
  field_simp

/-- For p occupations n_x = n_y = t/3 and n_z = 1 − 2t/3 with t > 0, the sum over pairs of different orbitals, n_z(n_x + n_y) + n_x n_y, equals (2t − t²)/3. -/
theorem occupation_pair_sum_along_path (t : ℝ) (ht : 0 < t) :
    (1 - 2 * t / 3) * (2 * t / 3) + (t / 3) ^ 2 = (2 * t - t ^ 2) / 3 := by
  ring

/-- For p occupations n_x = n_y = t/3 and n_z = 1 − 2t/3 with t > 0, the factor (1 − n_x² − n_y² − n_z²)/2 equals (2t − t²)/3. -/
theorem error_factor_from_squared_occupations_along_path (t : ℝ) (ht : 0 < t) :
    (1 - (1 - 2 * t / 3) ^ 2 - 2 * (t / 3) ^ 2) / 2 = (2 * t - t ^ 2) / 3 := by
  ring

end HartreeFockLikeErrorFromAveraging
